import Mathlib

/-!
# Anharmonicity constant of a non-rotating and a rotating diatomic molecule

A diatomic molecule is treated in a ¹Σ state in the Born–Oppenheimer approximation, with energies in wavenumbers. The vibration is a harmonic oscillator of wavenumber ωₑ in the dimensionless coordinate q, perturbed by φ₃q³/6 + φ₄q⁴/24. The vibrational quantum number is v, here a real variable. The anharmonicity constant is minus the coefficient of (v + ½)² in the energy.

The squared matrix elements of q³ from v to v−3, v−1, v+1, v+3 are taken as v(v−1)(v−2)/8, 9v³/8, 9(v+1)³/8, (v+1)(v+2)(v+3)/8, with energy denominators 3ωₑ, ωₑ, −ωₑ, −3ωₑ.

For rotational quantum number J and K = J(J+1), the anharmonicity constant is taken as wx − gs·K, to first order in K and leading order in Bₑ/ωₑ (Bₑ is the rotational constant). Here wx is the non-rotating constant ωₑxₑ, gs is the coefficient γₑ of +(v + ½)²K in the energy, and Ka, Kb are two values of K.
-/

open Real

namespace AnharmonicityConstantOfANonRotating

/-- For v > 0, the four squared matrix elements of q³, each divided by its energy denominator in units of ωₑ, add up to −(15/4·(v + ½)² + 7/16). -/
theorem cubic_second_order_sum_closed_form (v : ℝ) (hv : 0 < v) :
    v * (v - 1) * (v - 2) / 24 + 9 * v ^ 3 / 8 - 9 * (v + 1) ^ 3 / 8 - (v + 1) * (v + 2) * (v + 3) / 24 = -(15 / 4 * (v + 1 / 2) ^ 2 + 7 / 16) := by
  ring

/-- Let Xa = wx − gs·Ka and Xb = wx − gs·Kb be the anharmonicity constants at two distinct positive values Ka and Kb of J(J+1), with wx and gs positive. Then (Kb·Xa − Ka·Xb)/(Kb − Ka) equals the non-rotating constant wx. -/
theorem nonrotating_anharmonicity_from_two_rotational_levels (Ka Kb wx gs : ℝ) (hKa : 0 < Ka) (hKb : 0 < Kb) (hwx : 0 < wx) (hgs : 0 < gs)
    (hne : Kb - Ka ≠ 0) :
    (Kb * (wx - gs * Ka) - Ka * (wx - gs * Kb)) / (Kb - Ka) = wx := by
  field_simp
  ring

end AnharmonicityConstantOfANonRotating
